import Mathlib

/-!
# Out-of-plane mismatch and elastic energy of a coherent cubic layer on a (001) substrate

A uniform cubic layer, such as doped silicon, is grown coherently on a rigid (001) substrate: its in-plane lattice parameter is forced from the free value a_f to the substrate's value a_s. The layer is linearly elastic with a load-free surface, so the normal stress and the shear strains vanish. Strains are measured from a_f, with tension positive. The symbols cA and cB are the elastic constants C₁₁ and C₁₂, both taken positive. The symbol x is the free mismatch (a_f − a_s)/a_s, and p is the in-plane strain ε∥ = ε_xx = ε_yy = (a_s − a_f)/a_f, which equals 1/(1 + x) − 1. Zero normal stress gives the normal strain ε⊥ = −2(C₁₂/C₁₁)ε∥. The layer's lattice parameter along the normal is a⊥ = a_f(1 + ε⊥).
-/

open Real

namespace OutOfPlaneMismatchAndElastic

/-- For a positive free mismatch x, the out-of-plane mismatch (a⊥ − a_s)/a_s = (1 + x)(1 + ε⊥) − 1, with ε⊥ = −2(C₁₂/C₁₁)(1/(1 + x) − 1), equals (1 + 2C₁₂/C₁₁)x. -/
theorem out_of_plane_mismatch_of_positive_free_mismatch (cA cB x : ℝ) (hcA : 0 < cA) (hcB : 0 < cB) (hx : 0 < x) :
    (1 + x) * (1 - 2 * cB / cA * (1 / (1 + x) - 1)) - 1 = (1 + 2 * cB / cA) * x := by
  field_simp
  ring

/-- With ε⊥ = −2(C₁₂/C₁₁)ε∥, the elastic energy density C₁₁(2ε∥² + ε⊥²)/2 + C₁₂(ε∥² + 2ε∥ε⊥) equals Mε∥², where M = C₁₁ + C₁₂ − 2C₁₂²/C₁₁ is the biaxial modulus. -/
theorem energy_density_eq_biaxial_modulus_mul_strain_sq (cA cB p : ℝ) (hcA : 0 < cA) (hcB : 0 < cB) :
    cA * (2 * p ^ 2 + ((-2) * cB * p / cA) ^ 2) / 2 + cB * (p ^ 2 + 2 * p * ((-2) * cB * p / cA)) = (cA + cB - 2 * cB ^ 2 / cA) * p ^ 2 := by
  field_simp
  ring

end OutOfPlaneMismatchAndElastic
